import Mathlib

/-!
# Nosé–Hoover dynamics of a heated liquid: energy, heating per step and the characteristic cubic

A Nosé–Hoover thermostat holds a liquid with G coordinates at the target thermal energy th = kT. One coordinate q has momentum p and mass M; sc is Nosé's scaling variable, Qs the thermostat mass and xi the friction coefficient. Numerical error is modelled as a zero-mean force of standard deviation ff, constant during a time step hh, which heats the liquid at mean power P.

In a two-reservoir model, the potential energy's temperature relaxes towards the kinetic temperature with time constant t_r, and a is the ratio of potential to kinetic heat capacity. Define τ = √(Qs/(G·th)), r = t_r/τ and ep = Pτ/(G·th). Small deviations from the steady state, proportional to exp(L·t/τ) at time t, obey the dispersion relation L²(1+a/(1+r·L)) + 2·ep·L + 2 = 0, taken as given. Cub is the characteristic cubic in L, and zz = r·L. All variables are real.
-/

open Real

namespace NosHooverDynamicsOfAHeated

/-- For one coordinate in the example potential q⁴/4, Nosé's Hamiltonian with virtual momentum p·sc and thermostat momentum Qs·xi equals the kinetic energy p²/(2M) plus the potential energy plus the thermostat terms Qs·xi²/2 + G·th·ln sc. -/
theorem nose_hamiltonian_in_real_variables (q xi p sc M Qs G th : ℝ) (hp : 0 < p) (hsc : 0 < sc) (hM : 0 < M) (hQs : 0 < Qs)
    (hG : 0 < G) (hth : 0 < th) :
    (p * sc) ^ 2 / (2 * M * sc ^ 2) + q ^ 4 / 4 + (Qs * xi) ^ 2 / (2 * Qs) + G * th * log sc = p ^ 2 / (2 * M) + q ^ 4 / 4 + Qs * xi ^ 2 / 2 + G * th * log sc := by
  field_simp

/-- Averaged over the two impulses +ff·hh and −ff·hh, the kinetic energy of a coordinate rises by ff²·hh²/(2M), independently of its momentum p. -/
theorem mean_kinetic_energy_gain_from_opposite_impulses (p M ff hh : ℝ) (hp : 0 < p) (hM : 0 < M) (hff : 0 < ff) (hhh : 0 < hh) :
    ((p + ff * hh) ^ 2 + (p - ff * hh) ^ 2) / (4 * M) - p ^ 2 / (2 * M) = ff ^ 2 * hh ^ 2 / (2 * M) := by
  ring

/-- Where 1 + r·L is nonzero, multiplying the left side of the dispersion relation by it gives the characteristic cubic r·L³ + (1 + a + 2·ep·r)·L² + 2(ep + r)·L + 2. -/
theorem dispersion_relation_clears_to_cubic (L a r ep Cub : ℝ) (ha : 0 < a) (hr : 0 < r) (hep : 0 < ep) (hne : 1 + r * L ≠ 0)
    (eCub : Cub = r * L ^ 3 + (1 + a + 2 * ep * r) * L ^ 2 + 2 * (ep + r) * L + 2) :
    (1 + r * L) * (L ^ 2 * (1 + a / (1 + r * L)) + 2 * ep * L + 2) = Cub := by
  subst eCub
  field_simp
  ring

/-- The characteristic cubic, evaluated at L = zz/r and multiplied by r², equals zz²·(zz + 1 + a) + 2(ep·r·zz + r²)(1 + zz). -/
theorem characteristic_cubic_in_relaxation_time_units (zz a r ep : ℝ) (ha : 0 < a) (hr : 0 < r) (hep : 0 < ep) :
    r ^ 2 * (r * (zz / r) ^ 3 + (1 + a + 2 * ep * r) * (zz / r) ^ 2 + 2 * (ep + r) * (zz / r) + 2) = zz ^ 2 * (zz + 1 + a) + 2 * (ep * r * zz + r ^ 2) * (1 + zz) := by
  field_simp
  ring

end NosHooverDynamicsOfAHeated
